import Mathlib

/-!
# Taft separation of polar and steric effects with relaxed premises

Ethyl esters RCOOEt hydrolyse in acid and in base, each series in one solvent at one temperature. lx and ly are the decimal logarithms of the rate constant relative to ethyl acetate (R = CH₃), in acid and in base. A linear model is assumed: lx = a·p + S0 and ly = (a + g)·p + S0 + D. Here p is the polar coordinate of R, S0 its combined steric and resonance term in acid, and D the amount by which that term differs in base. The polar slope is a in acid and a + g in base, with g > 0. Taft's polar constant is σ* = (ly − lx)/g, and his steric constant is Eₛ = lx. For another reaction of the same substituents, r and d are the coefficients of p and S0 in the decimal logarithm of its relative rate constant.
-/

open Real

namespace TaftSeparationOfPolarAndSteric

/-- In the linear model, Taft's polar constant σ* = (ly − lx)/g equals the polar coordinate p plus the shift D/g. -/
theorem taft_polar_constant_eq_polar_coordinate_add_shift (g a p S0 D lx ly : ℝ) (hg : 0 < g) (elx : lx = a * p + S0)
    (ely : ly = (a + g) * p + S0 + D) :
    (ly - lx) / g = p + D / g := by
  subst ely elx
  field_simp
  ring

/-- The expression r·p + d·S0 for the logarithmic relative rate equals (r − d·a)·(σ* − D/g) + d·Eₛ in terms of Taft's constants. -/
theorem log_relative_rate_in_taft_constants (g a p S0 D r d lx ly : ℝ) (hg : 0 < g) (elx : lx = a * p + S0)
    (ely : ly = (a + g) * p + S0 + D) :
    r * p + d * S0 = (r - d * a) * ((ly - lx) / g - D / g) + d * lx := by
  subst ely elx
  field_simp
  ring

end TaftSeparationOfPolarAndSteric
